import Mathlib

/-!
# Cylinder and pillar capacitors: smallest pitch and film capacitance

Identical capacitors with vertical sidewalls and concentric circular cross-sections stand on a lattice, with plate material between them. The storage electrode is either a tube around a plate core (cylinder) or a solid rod (pillar). A dielectric film of thickness t covers the inner and outer sidewalls of the tube, or the sidewall of the rod. The tube wall has thickness w. The smallest permitted dimensions are g for the plate thickness between the dielectric surfaces of neighbours, c for the core diameter and d for the rod diameter. The pitch is the centre-to-centre distance of nearest neighbours; its smallest value is 4t + 2w + g + c for cylinders and 2t + d + g for pillars.

For a single film, b is the diameter of its inner surface. With a uniform, linear permittivity ε, a radial field and equipotential conductors, its capacitance per unit height is 2πε / log(1 + 2t/b), where log is the natural logarithm.
-/

open Real

namespace CylinderAndPillarCapacitorsSmallestPitch

/-- The smallest pitch of the cylinder minus that of the pillar equals the outer diameter of the electrode tube in the smallest cylinder, c + 2t + 2w, minus the smallest permitted rod diameter d. -/
theorem cylinder_pitch_sub_pillar_pitch (t w g c d : ℝ) (ht : 0 < t) (hw : 0 < w) (hg : 0 < g) (hc : 0 < c) (hd : 0 < d) :
    4 * t + 2 * w + g + c - (2 * t + d + g) = c + 2 * t + 2 * w - d := by
  ring

/-- The derivative of the film's capacitance per unit height, divided by 2πε, with respect to the inner diameter b at fixed film thickness t is 2t / (b (b + 2t) log²(1 + 2t/b)). -/
theorem deriv_film_capacitance_wrt_inner_diameter (b t : ℝ) (hb : 0 < b) (ht : 0 < t) (hne : log (1 + 2 * t / b) ≠ 0)
    (hne1 : b * (b + 2 * t) * (log (1 + 2 * t / b)) ^ 2 ≠ 0) :
    deriv (fun b ↦ 1 / log (1 + 2 * t / b)) b = 2 * t / (b * (b + 2 * t) * (log (1 + 2 * t / b)) ^ 2) := by
  have hder : HasDerivAt (fun b ↦ 1 / log (1 + 2 * t / b)) _ b :=
    (hasDerivAt_const _ 1).fun_div ((((hasDerivAt_const _ (2 * t)).fun_div (hasDerivAt_id' _) (by positivity)).const_add 1).log (by positivity)) hne
  rw [hder.deriv]
  field_simp
  ring

end CylinderAndPillarCapacitorsSmallestPitch
